import Mathlib

/-!
# Sneak-path resistance and read contrast in a selectorless magnetic tunnel junction array

A cross-point array has n word lines and n bit lines, all ideal wires, joined at each crossing by a magnetic tunnel junction: a linear resistor with resistance R_P (parallel state) or R_AP (antiparallel state). The selected word line is held at voltage V, the selected bit line at zero, and all others float. If all unselected junctions have resistance R, the floating bit lines sit at V·n/(2n − 1). The unselected junctions form a sneak-path resistance R_s in parallel with the selected one.

The variable t is the tunnel magnetoresistance ratio (R_AP − R_P)/R_P. With read currents I_P and I_AP for the selected junction's two states and ΔI = I_P − I_AP, the read contrast is ΔI/I_AP = t/(1 + R_AP/R_s). The theorems are algebraic identities from this model, with n treated as a positive real number.
-/

open Real

namespace SneakPathResistanceAndReadContrast

/-- The sneak current leaving the selected word line through n − 1 junctions is (n − 1)(1 − n/(2n − 1)) in units of V/R. For n ≠ 1 and n ≠ 1/2, its reciprocal, R_s/R, equals (2n − 1)/(n − 1)². -/
theorem sneak_resistance_from_bit_line_potential (n : ℝ) (hn : 0 < n) (hne : (n - 1) * (1 - n / (2 * n - 1)) ≠ 0) (hne1 : 2 * n - 1 ≠ 0)
    (hne2 : (n - 1) ^ 2 ≠ 0) :
    1 / ((n - 1) * (1 - n / (2 * n - 1))) = (2 * n - 1) / (n - 1) ^ 2 := by
  grind

/-- Three groups of n − 1, (n − 1)² and n − 1 parallel junctions, connected in series, have resistance 2/(n − 1) + 1/(n − 1)² in units of R. For n ≠ 1, this sum equals (2n − 1)/(n − 1)². -/
theorem sneak_resistance_from_three_groups_in_series (n : ℝ) (hn : 0 < n) (hne : n - 1 ≠ 0) (hne1 : (n - 1) ^ 2 ≠ 0) :
    2 / (n - 1) + 1 / (n - 1) ^ 2 = (2 * n - 1) / (n - 1) ^ 2 := by
  field_simp
  ring

/-- With all unselected junctions antiparallel, the read contrast is t/(1 + (n − 1)²/(2n − 1)). For t > 0 and n ≠ 1/2, this equals (2t/n)(1 − 1/(2n)). -/
theorem read_contrast_with_antiparallel_unselected_cells (n t : ℝ) (hn : 0 < n) (ht : 0 < t) (hne : 1 + (n - 1) ^ 2 / (2 * n - 1) ≠ 0)
    (hne1 : 2 * n - 1 ≠ 0) :
    t / (1 + (n - 1) ^ 2 / (2 * n - 1)) = 2 * t / n * (1 - 1 / (2 * n)) := by
  grind

/-- The gap between the smallest I_P and the largest I_AP over all stored patterns is 1 − (n − 1)²/(2n − 1) in units of ΔI. For n ≠ 1/2, this expression equals −(n² − 4n + 2)/(2n − 1). -/
theorem worst_case_read_gap_factor_as_single_fraction (n : ℝ) (hn : 0 < n) (hne : 2 * n - 1 ≠ 0) :
    1 - (n - 1) ^ 2 / (2 * n - 1) = (-(n ^ 2 - 4 * n + 2)) / (2 * n - 1) := by
  grind

end SneakPathResistanceAndReadContrast
